import Mathlib

/-!
# Channel charge and diffusion current of a transistor in weak inversion

A saturated n-channel transistor is in weak inversion, with constant mobility and gradual-channel electrostatics. nn is the slope factor 1 + C_d/C_ox (depletion and oxide capacitances per area), Cx is C_ox times channel width, vg the gate signal voltage, psis the surface potential, Ut the thermal voltage, ms the mobility and ls the channel length. The diffusion constant is ms·Ut. Ns is the electron charge magnitude per unit length: local in the charge-balance theorems, its steady source value elsewhere. xi is position divided by ls, from source (0) to drain (1). Ntrial is a trial charge profile. For signals varying as exp(st), th is θ, taken real and positive here, with θ² = sτ and diffusion time τ = ls²/(ms·Ut). The signal charge profile, relative to its source value, is sinh(th·(1 − xi))/sinh(th).
-/

open Real

namespace ChannelChargeAndDiffusionCurrentOf

/-- With the surface potential psis = vg/nn − Ns/(nn·Cx), the gate charge per unit length Cx·(vg − psis) equals the depletion charge (nn − 1)·Cx·psis plus the channel charge Ns. -/
theorem surface_potential_satisfies_charge_balance (nn Cx vg Ns psis : ℝ) (hnn : 0 < nn) (hCx : 0 < Cx) (hvg : 0 < vg) (hNs : 0 < Ns)
    (epsis : psis = vg / nn - Ns / (nn * Cx)) :
    Cx * (vg - psis) = (nn - 1) * Cx * psis + Ns := by
  subst epsis
  field_simp
  ring

/-- With the same surface potential, the gate charge per unit length is (1 − 1/nn)·Cx·vg plus the fraction 1/nn of the local channel charge Ns. -/
theorem gate_charge_in_terms_of_gate_voltage_and_channel_charge (nn Cx vg Ns psis : ℝ) (hnn : 0 < nn) (hCx : 0 < Cx) (hvg : 0 < vg) (hNs : 0 < Ns)
    (epsis : psis = vg / nn - Ns / (nn * Cx)) :
    Cx * (vg - psis) = (1 - 1 / nn) * Cx * vg + Ns / nn := by
  subst epsis
  field_simp
  ring

/-- For the trial profile Ntrial = 2 + cos xi and its surface potential vg/nn − Ntrial/(nn·Cx), diffusion and drift add up to the diffusion term multiplied by 1 + Ntrial/(nn·Cx·Ut). -/
theorem diffusion_plus_drift_for_trial_profile (xi nn Cx Ut ms vg Ntrial : ℝ) (hxi : 0 < xi) (hnn : 0 < nn) (hCx : 0 < Cx)
    (hUt : 0 < Ut) (hms : 0 < ms) (hvg : 0 < vg) (eNtrial : Ntrial = 2 + cos xi) :
    (-ms) * Ut * deriv (fun xi ↦ 2 + cos xi) xi + ms * Ntrial * deriv (fun xi ↦ vg / nn - (2 + cos xi) / (nn * Cx)) xi = (-ms) * Ut * (1 + Ntrial / (nn * Cx * Ut)) * deriv (fun xi ↦ 2 + cos xi) xi := by
  subst eNtrial
  have hder1 : HasDerivAt (fun xi ↦ 2 + cos xi) _ xi :=
    (hasDerivAt_id' _).cos.const_add 2
  have hder2 : HasDerivAt (fun xi ↦ vg / nn - (2 + cos xi) / (nn * Cx)) _ xi :=
    (((hasDerivAt_id' _).cos.const_add 2).div_const (nn * Cx)).const_sub (vg / nn)
  rw [hder1.deriv, hder2.deriv]
  field_simp

/-- The normalized signal charge profile equals 1 at the source, xi = 0. -/
theorem signal_charge_profile_is_one_at_source (th : ℝ) (hth : 0 < th) :
    sinh (th * (1 - 0)) / sinh th = 1 := by
  field_simp
  ring

/-- One plus the normalized signal charge profile equals 1 at xi = 1; that is, the profile vanishes at the drain. -/
theorem signal_charge_profile_vanishes_at_drain (th : ℝ) (hth : 0 < th) :
    1 + sinh (th * (1 - 1)) / sinh th = 1 := by
  norm_num

/-- Minus the derivative of the normalized signal charge profile with respect to xi at the drain, which is the normalized diffusion current there, equals th/sinh(th). -/
theorem negative_profile_slope_at_drain_eq_theta_div_sinh (th : ℝ) (hth : 0 < th) :
    -deriv (fun xi ↦ sinh (th * (1 - xi)) / sinh th) 1 = th / sinh th := by
  have hder : HasDerivAt (fun xi ↦ sinh (th * (1 - xi)) / sinh th) _ 1 :=
    (((hasDerivAt_id' _).const_sub 1).const_mul th).sinh.div_const (sinh th)
  rw [hder.deriv]
  simp
  ring

/-- The total oxide capacitance Cx·ls equals g_m·τ/ε. Here g_m = (ms·Ut·Ns/ls)/(nn·Ut) is the static transconductance, τ the diffusion time, and ε = Ns/(nn·Cx·Ut) the ratio of drift to diffusion at the source. -/
theorem oxide_capacitance_from_transconductance_and_diffusion_time (nn Cx Ut ms Ns ls : ℝ) (hnn : 0 < nn) (hCx : 0 < Cx) (hUt : 0 < Ut) (hms : 0 < ms)
    (hNs : 0 < Ns) (hls : 0 < ls) :
    ms * Ut * Ns / ls / (nn * Ut) * (ls ^ 2 / (ms * Ut)) / (Ns / (nn * Cx * Ut)) = Cx * ls := by
  field_simp

end ChannelChargeAndDiffusionCurrentOf
